import Mathlib

/-!
# Minimum noise factor of a bipolar transistor model

A common-emitter bipolar transistor is modelled without feedback, with transconductance gq, current gain β, base resistance rbq and input capacitance Cπ. The thermal noise of source and base resistance and the base and collector shot noise are white and independent, all at one temperature. At angular frequency oq, put dq = 1/β, uq = oq·Cπ/gq (frequency over transit frequency), bq = gq·rbq, aq = dq+dq²+uq², wq = aq·bq and Dq = 1−uq²/aq+2bq(1+dq)+aq·bq². At the optimum source reactance the noise factor is 1+dq+wq+(Dq+aq·ρ²)/(2ρ), where ρ is gq times the source resistance. Its minimum over ρ is 1+dq+wq+√(aq·Dq). When the bias current varies, Cπ = cq+gq·tq is assumed, with constant capacitance cq and constant time tq. Then wg denotes wq as a function of gq, and kq = √(dq+dq²+oq²·tq²).
-/

open Real

namespace MinimumNoiseFactorOfABipolar

/-- The product aq·Dq under the root in the minimum noise factor equals dq + 2wq + (dq + wq)². -/
theorem min_noise_factor_radicand (dq uq bq aq Dq wq : ℝ) (hdq : 0 < dq) (huq : 0 < uq) (hbq : 0 < bq)
    (eaq : aq = dq + dq ^ 2 + uq ^ 2)
    (eDq : Dq = 1 - uq ^ 2 / aq + 2 * bq * (1 + dq) + aq * bq ^ 2) (ewq : wq = aq * bq) :
    aq * Dq = dq + 2 * wq + (dq + wq) ^ 2 := by
  subst ewq eDq eaq
  field_simp
  ring

/-- With zero base resistance, so that wq = aq·0, the expression 1 + dq + wq + √(dq + 2wq + (dq + wq)²) for the minimum noise factor reduces to 1 + dq + √(dq(1 + dq)), which does not contain the frequency ratio uq. -/
theorem min_noise_factor_at_zero_base_resistance (dq uq : ℝ) (hdq : 0 < dq) (huq : 0 < uq) :
    1 + dq + (dq + dq ^ 2 + uq ^ 2) * 0 + √(dq + 2 * ((dq + dq ^ 2 + uq ^ 2) * 0) + (dq + (dq + dq ^ 2 + uq ^ 2) * 0) ^ 2) = 1 + dq + √(dq * (1 + dq)) := by
  ring

/-- With input capacitance cq + gq·tq, the parameter wg of the minimum noise factor equals rbq·(kq²·gq + 2oq²·tq·cq + oq²·cq²/gq): a term proportional to the transconductance, a term independent of it and a term inversely proportional to it. -/
theorem noise_parameter_as_function_of_transconductance (dq oq tq cq gq rbq kq wg : ℝ) (hdq : 0 < dq) (hoq : 0 < oq) (htq : 0 < tq)
    (hcq : 0 < cq) (hgq : 0 < gq) (hrbq : 0 < rbq)
    (ekq : kq = √(dq + dq ^ 2 + oq ^ 2 * tq ^ 2))
    (ewg : wg = gq * rbq * (dq + dq ^ 2 + (oq * tq + oq * cq / gq) ^ 2)) :
    wg = rbq * (kq ^ 2 * gq + 2 * oq ^ 2 * tq * cq + oq ^ 2 * cq ^ 2 / gq) := by
  subst ewg ekq
  field_simp
  rw [Real.sq_sqrt (by positivity)]
  ring

end MinimumNoiseFactorOfABipolar
